import Mathlib

/-!
# Cubic crystal-field levels of a J = 7/2 multiplet: gaps and parameters

An ion with an open 4f shell sits in a crystal field of cubic symmetry Oₕ. To first order within one multiplet, the Hamiltonian is H = B₄(O₄⁰ + 5O₄⁴) + B₆(O₆⁰ − 21O₆⁴), with Stevens operators referred to the fourfold axes. The J = 7/2 multiplet splits into the doublets Γ₆ and Γ₇ and the quartet Γ₈. Their energies, measured from the multiplet's centre of gravity, are en6, en7 and en8, respectively. The symbol p is the rank-4 parameter b₄ = 60B₄, and q is the rank-6 parameter b₆ = 1260B₆. The theorems take the eigenvalues of H as premises: en6 = 14p − 20q, en7 = −18p − 12q and en8 = 2p + 16q. Gaps are signed energy differences.
-/

open Real

namespace CubicCrystalFieldLevelsOfA

/-- Twice the Γ₆ energy plus twice the Γ₇ energy equals −4 times the Γ₈ energy. That is, the energies weighted by their degeneracies sum to zero for all b₄ and b₆. -/
theorem degeneracy_weighted_energies_balance (p q en6 en7 en8 : ℝ) (een6 : en6 = 14 * p - 20 * q) (een7 : en7 = (-18) * p - 12 * q)
    (een8 : en8 = 2 * p + 16 * q) :
    2 * en6 + 2 * en7 = (-4) * en8 := by
  subst een8 een7 een6
  ring

/-- The energy of the Γ₈ quartet minus that of the Γ₆ doublet is −12b₄ + 36b₆. -/
theorem gap_gamma8_minus_gamma6 (p q en6 en8 : ℝ) (een6 : en6 = 14 * p - 20 * q) (een8 : en8 = 2 * p + 16 * q) :
    en8 - en6 = (-12) * p + 36 * q := by
  subst een8 een6
  ring

/-- The energy of the Γ₈ quartet minus that of the Γ₇ doublet is 20b₄ + 28b₆. -/
theorem gap_gamma8_minus_gamma7 (p q en7 en8 : ℝ) (een7 : en7 = (-18) * p - 12 * q) (een8 : en8 = 2 * p + 16 * q) :
    en8 - en7 = 20 * p + 28 * q := by
  subst een8 een7
  ring

/-- The energy of the Γ₇ doublet minus that of the Γ₆ doublet is −32b₄ + 8b₆. -/
theorem gap_gamma7_minus_gamma6 (p q en6 en7 : ℝ) (een6 : en6 = 14 * p - 20 * q) (een7 : en7 = (-18) * p - 12 * q) :
    en7 - en6 = (-32) * p + 8 * q := by
  subst een7 een6
  ring

/-- The gaps D₁ = E(Γ₈) − E(Γ₆) and D₂ = E(Γ₈) − E(Γ₇) give the rank-4 parameter as b₄ = (9D₂ − 7D₁)/264. -/
theorem rank_four_parameter_from_two_gaps (p q en6 en7 en8 : ℝ) (een6 : en6 = 14 * p - 20 * q) (een7 : en7 = (-18) * p - 12 * q)
    (een8 : en8 = 2 * p + 16 * q) :
    (9 * (en8 - en7) - 7 * (en8 - en6)) / 264 = p := by
  subst een8 een7 een6
  ring

/-- The gaps D₁ = E(Γ₈) − E(Γ₆) and D₂ = E(Γ₈) − E(Γ₇) give the rank-6 parameter as b₆ = (5D₁ + 3D₂)/264. -/
theorem rank_six_parameter_from_two_gaps (p q en6 en7 en8 : ℝ) (een6 : en6 = 14 * p - 20 * q) (een7 : en7 = (-18) * p - 12 * q)
    (een8 : en8 = 2 * p + 16 * q) :
    (5 * (en8 - en6) + 3 * (en8 - en7)) / 264 = q := by
  subst een8 een7 een6
  ring

end CubicCrystalFieldLevelsOfA
